import Mathlib

/-!
# Sensitivity of the electronegativity of a Cl₂ plasma to attachment

In a uniform, steady Cl₂ plasma with singly charged ions, the only negative ion, Cl⁻, is created by attachment and lost by ion-ion recombination and detachment, with no wall loss: K_att n_g nₑ = K_rec n₊ n₋ + K_det n_M n₋. The K are the corresponding rate coefficients; n_g, nₑ, n₊, n₋ and n_M are the densities of Cl₂, electrons, positive ions, Cl⁻ and the detaching species. With charge neutrality, n₊ = nₑ + n₋, the electronegativity α = n₋/nₑ obeys α² + (1 + d)α − a = 0. Here a = K_att n_g/(K_rec nₑ) is the dimensionless attachment parameter and d = K_det n_M/(K_rec nₑ) the dimensionless detachment parameter, both positive. The theorems take the positive root, α = [−(1 + d) + √((1 + d)² + 4a)]/2, written af where named, and differentiate it with respect to a at fixed d.
-/

open Real

namespace SensitivityOfTheElectronegativityOfA

/-- The relative sensitivity of the electronegativity α to the attachment parameter a at fixed d, (a/α) ∂α/∂a, equals (1 + d + α)/(1 + d + 2α). -/
theorem electronegativity_relative_sensitivity_to_attachment (a d af : ℝ) (ha : 0 < a) (hd : 0 < d) (hne : af ≠ 0) (hne1 : 1 + d + 2 * af ≠ 0)
    (eaf : af = ((-(1 + d)) + √((1 + d) ^ 2 + 4 * a)) / 2) :
    deriv (fun a ↦ ((-(1 + d)) + √((1 + d) ^ 2 + 4 * a)) / 2) a * a / af = (1 + d + af) / (1 + d + 2 * af) := by
  subst eaf
  have hder : HasDerivAt (fun a ↦ ((-(1 + d)) + √((1 + d) ^ 2 + 4 * a)) / 2) _ a :=
    (((((hasDerivAt_id' _).const_mul 4).const_add ((1 + d) ^ 2)).sqrt (by positivity)).const_add (-(1 + d))).div_const 2
  rw [hder.deriv]
  grind

/-- The derivative of the electronegativity α with respect to the attachment parameter a at fixed d equals 1/√((1 + d)² + 4a). -/
theorem electronegativity_derivative_wrt_attachment (a d : ℝ) (ha : 0 < a) (hd : 0 < d) :
    deriv (fun a ↦ ((-(1 + d)) + √((1 + d) ^ 2 + 4 * a)) / 2) a = 1 / √((1 + d) ^ 2 + 4 * a) := by
  have hder : HasDerivAt (fun a ↦ ((-(1 + d)) + √((1 + d) ^ 2 + 4 * a)) / 2) _ a :=
    (((((hasDerivAt_id' _).const_mul 4).const_add ((1 + d) ^ 2)).sqrt (by positivity)).const_add (-(1 + d))).div_const 2
  rw [hder.deriv]
  ring

end SensitivityOfTheElectronegativityOfA
